import Mathlib

/-!
# Dipolar relaxation of two like spins ½: dimensionless rates and the ratio T₁/T₂

Two identical spins ½ with gyromagnetic ratio γ sit at fixed distance r in a molecule undergoing isotropic rotational diffusion in a static field. Their dipolar coupling constant is bb = μ₀γ²ħ/(4πr³), w = |ω₀| is the magnitude of the Larmor angular frequency, and τ is the rank-two rotational correlation time. For bb·τ ≪ 1 and ħw ≪ k_BT, second-order theory gives the longitudinal and transverse relaxation rates, taken here as given:

1/T₁ = (3/10)bb²[j(w) + 4j(2w)],
1/T₂ = (3/20)bb²[3j(0) + 5j(w) + 2j(2w)],

with spectral density j(ω) = τ/(1 + ω²τ²).

The theorems are algebraic identities for these rates. In them x = wτ, so τ appears as x/w, and y = x². The symbols fx and gx are the dimensionless rate functions f(x) and g(x) belonging to 1/T₁ and 1/T₂. The variable v stands for x² or 4x² in the derivative dg/dx.
-/

open Real

namespace DipolarRelaxationOfTwoLikeSpins

/-- With τ = x/w, the longitudinal rate (3/10)bb²[j(w) + 4j(2w)] equals 3bb²/(10w) · f(x), where f(x) = x/(1 + x²) + 4x/(1 + 4x²). -/
theorem longitudinal_rate_dimensionless_form (x w bb fx : ℝ) (hx : 0 < x) (hw : 0 < w) (hbb : 0 < bb)
    (efx : fx = x / (1 + x ^ 2) + 4 * x / (1 + 4 * x ^ 2)) :
    3 / 10 * bb ^ 2 * (x / w / (1 + w ^ 2 * (x / w) ^ 2) + 4 * (x / w / (1 + 4 * w ^ 2 * (x / w) ^ 2))) = 3 * bb ^ 2 / (10 * w) * fx := by
  subst efx
  field_simp

/-- With τ = x/w, the transverse rate (3/20)bb²[3j(0) + 5j(w) + 2j(2w)] equals 3bb²/(20w) · g(x), where g(x) = 3x + 5x/(1 + x²) + 2x/(1 + 4x²). -/
theorem transverse_rate_dimensionless_form (x w bb gx : ℝ) (hx : 0 < x) (hw : 0 < w) (hbb : 0 < bb)
    (egx : gx = 3 * x + 5 * x / (1 + x ^ 2) + 2 * x / (1 + 4 * x ^ 2)) :
    3 / 20 * bb ^ 2 * (3 * (x / w) + 5 * (x / w / (1 + w ^ 2 * (x / w) ^ 2)) + 2 * (x / w / (1 + 4 * w ^ 2 * (x / w) ^ 2))) = 3 * bb ^ 2 / (20 * w) * gx := by
  subst egx
  field_simp

/-- For v > 0, adding 1/8 to the expression (1 − v)/(1 + v)², which occurs in dg/dx, gives (v − 3)²/(8(1 + v)²). -/
theorem slope_term_plus_one_eighth_eq_square_quotient (v : ℝ) (hv : 0 < v) :
    (1 - v) / (1 + v) ^ 2 + 1 / 8 = (v - 3) ^ 2 / (8 * (1 + v) ^ 2) := by
  field_simp
  ring

/-- For x > 0, the quotient g(x)/(2f(x)), which is the ratio T₁/T₂, equals (10 + 37x² + 12x⁴)/(10 + 16x²). -/
theorem relaxation_time_ratio_rational_form (x fx gx : ℝ) (hx : 0 < x) (efx : fx = x / (1 + x ^ 2) + 4 * x / (1 + 4 * x ^ 2))
    (egx : gx = 3 * x + 5 * x / (1 + x ^ 2) + 2 * x / (1 + 4 * x ^ 2)) :
    gx / (2 * fx) = (10 + 37 * x ^ 2 + 12 * x ^ 4) / (10 + 16 * x ^ 2) := by
  subst egx efx
  field_simp
  ring

/-- For y > 0, the expression (10 + 37y + 12y²)/(10 + 16y) for T₁/T₂ equals 1 + 3y/4 + 27y/(4(5 + 8y)). -/
theorem relaxation_time_ratio_eq_one_plus_two_terms (y : ℝ) (hy : 0 < y) :
    (10 + 37 * y + 12 * y ^ 2) / (10 + 16 * y) = 1 + 3 * y / 4 + 27 * y / (4 * (5 + 8 * y)) := by
  field_simp
  ring

end DipolarRelaxationOfTwoLikeSpins
